import Mathlib

/-!
# Logarithmic slopes of the boiling limit of a heat-pipe wick

In a cylindrical heat pipe, boiling in the wick limits the heat flow to Q = G·(2σ/r − Δp), with surface tension σ, nucleus radius r, local capillary pressure Δp and G the heat flow per unit of driving pressure 2σ/r − Δp.

For the slopes in conductance and flow resistance, Δp = u·Q, where u is the liquid pressure drop per unit of heat flow, and g is G. Then Q = (2σ/r)·g/(1 + g·u); the constant factor 2σ/r is left out.

For the slope in vapour temperature, Δp is fixed, x is the absolute vapour temperature and g is instead m·h/k, with molecular mass m, latent heat h per unit mass and Boltzmann constant k. The vapour is ideal, the liquid volume is neglected, and h, σ and the wick conductivity are constant. The saturation pressure is then proportional to exp(−g/x), and Q to x²/exp(−g/x).
-/

open Real

namespace LogarithmicSlopesOfTheBoilingLimit

/-- At fixed liquid pressure drop per unit of heat flow u, the logarithmic slope of the boiling limit with respect to the heat flow per unit of driving pressure g is 1/(1 + g·u). -/
theorem boiling_limit_log_slope_in_conductance (g u : ℝ) (hg : 0 < g) (hu : 0 < u) :
    g * deriv (fun g ↦ log (g / (1 + g * u))) g = 1 / (1 + g * u) := by
  have hder : HasDerivAt (fun g ↦ log (g / (1 + g * u))) _ g :=
    ((hasDerivAt_id' _).fun_div (((hasDerivAt_id' _).mul_const u).const_add 1) (by positivity)).log (by positivity)
  rw [hder.deriv]
  field_simp
  ring

/-- At fixed heat flow per unit of driving pressure g, the logarithmic slope of the boiling limit with respect to the liquid pressure drop per unit of heat flow u is −g·u/(1 + g·u). -/
theorem boiling_limit_log_slope_in_flow_resistance (g u : ℝ) (hg : 0 < g) (hu : 0 < u) :
    u * deriv (fun u ↦ log (g / (1 + g * u))) u = (-g) * u / (1 + g * u) := by
  have hder : HasDerivAt (fun u ↦ log (g / (1 + g * u))) _ u :=
    ((hasDerivAt_const _ g).fun_div (((hasDerivAt_id' _).const_mul g).const_add 1) (by positivity)).log (by positivity)
  rw [hder.deriv]
  field_simp
  ring

/-- With the boiling limit proportional to x²/exp(−g/x), its logarithmic slope with respect to the vapour temperature x is 2 − g/x. -/
theorem boiling_limit_log_slope_in_vapour_temperature (x g : ℝ) (hx : 0 < x) (hg : 0 < g) :
    x * deriv (fun x ↦ log (x ^ 2 / exp ((-g) / x))) x = 2 - g / x := by
  have hder : HasDerivAt (fun x ↦ log (x ^ 2 / exp ((-g) / x))) _ x :=
    (((hasDerivAt_id' _).fun_pow 2).fun_div ((hasDerivAt_const _ (-g)).fun_div (hasDerivAt_id' _) (by positivity)).exp (by positivity)).log (by positivity)
  rw [hder.deriv]
  field_simp
  ring

end LogarithmicSlopesOfTheBoilingLimit
